import Mathlib

/-!
# Oxygen Transport and Interfacial Carbon in the Oxidation of Silicon Carbide

A flat SiC crystal is oxidised and carries an SiO₂ film of thickness X, which retains all the converted silicon. Each converted SiC unit either uses 3/2 O₂ and releases CO, or uses one O₂ and leaves its carbon at the interface; p is the probability of the second channel.

Dissolved O₂ has concentration C0 at the outer edge of the oxide and Ci at the inner interface. It diffuses through the oxide with diffusivity D and is consumed at the interface at the rate k·Ci per area.

N1 is the number of SiO₂ formula units per volume of oxide. Deposited carbon is later removed, and nclean is the excess carbon per interface area at thickness X, starting from none at X = 0. The constant length lam sets the removal: per unit of oxide growth, nclean/lam is removed.
-/

open Real

namespace OxygenTransportAndInterfacialCarbonIn

/-- If converting one SiC unit uses one O₂ molecule with probability p and 3/2 with probability 1 − p, the mean number used is (3 − p)/2. -/
theorem mean_oxygen_per_converted_unit (p : ℝ) (hp : 0 < p) :
    3 * (1 - p) / 2 + p = (3 - p) / 2 := by
  ring

/-- With the interface concentration Ci = C0/(1 + kX/D), the diffusion flux of O₂ through the oxide equals its consumption at the interface. -/
theorem interface_concentration_balances_flux_and_consumption (X k D C0 Ci : ℝ) (hX : 0 < X) (hk : 0 < k) (hD : 0 < D) (hC0 : 0 < C0)
    (eCi : Ci = C0 / (1 + k * X / D)) :
    D * (C0 - Ci) / X = k * Ci := by
  subst eCi
  field_simp
  ring

/-- The carbon density nclean = p·N1·lam·(1 − exp(−X/lam)) changes with oxide thickness at the rate p·N1 − nclean/lam, which is deposition minus removal. -/
theorem interfacial_carbon_satisfies_deposition_removal_balance (N1 X p lam nclean : ℝ) (hN1 : 0 < N1) (hX : 0 < X) (hp : 0 < p) (hlam : 0 < lam)
    (enclean : nclean = p * N1 * lam * (1 - exp ((-X) / lam))) :
    deriv (fun X ↦ p * N1 * lam * (1 - exp ((-X) / lam))) X = p * N1 - nclean / lam := by
  subst enclean
  have hder : HasDerivAt (fun X ↦ p * N1 * lam * (1 - exp ((-X) / lam))) _ X :=
    (((hasDerivAt_id' _).fun_neg.div_const lam).exp.const_sub 1).const_mul (p * N1 * lam)
  rw [hder.deriv]
  field_simp
  ring

end OxygenTransportAndInterfacialCarbonIn
